import Mathlib

/-!
# Diffusion-controlled reaction of attracting charges and the Langevin rate

Dilute, oppositely charged particles A and B diffuse and drift in a dielectric, attract by unscreened Coulomb forces and react on reaching separation Rs. Da, Db are their diffusion coefficients, Ds = Da + Db; za, zb are the magnitudes of their charge numbers; qs is the elementary charge, ep the permittivity εε₀, th the thermal energy k_BT. At separation r the potential divided by th is −ls/r, with Onsager radius ls = za·zb·qs²/(4π·ep·th); x = ls/Rs. The Langevin rate coefficient is kk = 4π·Ds·ls. The steady pair distribution is G(r)/(1 − exp(−x)), where G(r) = 1 − exp(ls/r − ls/Rs), and the rate coefficient is kk/(1 − exp(−x)). For finite contact reactivity kap (volume per time), the reciprocals of this coefficient and of kap·exp(x) add. tt is time, and n0 the initial density of each species.
-/

open Real

namespace DiffusionControlledReactionOfAttractingCharges

/-- The Langevin rate coefficient 4π(Da + Db)·ls, with the Onsager radius written out, equals qs·(zb·μA + za·μB)/ep, where μA = za·qs·Da/th and μB = zb·qs·Db/th are the electrical mobilities. -/
theorem langevin_rate_in_terms_of_mobilities (Da Db za zb qs ep th : ℝ) (hDa : 0 < Da) (hDb : 0 < Db) (hza : 0 < za) (hzb : 0 < zb)
    (hqs : 0 < qs) (hep : 0 < ep) (hth : 0 < th) :
    4 * π * (Da + Db) * za * zb * qs ^ 2 / (4 * π * ep * th) = qs * (zb * (za * qs * Da / th) + za * (zb * qs * Db / th)) / ep := by
  field_simp

/-- For the unnormalised pair distribution G, the inward flows by diffusion and by Coulomb drift through a sphere of any radius r add up to 4π·Ds·ls. -/
theorem inward_flow_of_unnormalised_profile_eq_langevin_rate (r Rs ls Ds : ℝ) (hr : 0 < r) (hRs : 0 < Rs) (hls : 0 < ls) (hDs : 0 < Ds) :
    4 * π * Ds * r ^ 2 * (deriv (fun r ↦ 1 - exp (ls / r - ls / Rs)) r + (1 - exp (ls / r - ls / Rs)) * deriv (fun r ↦ (-ls) / r) r) = 4 * π * Ds * ls := by
  have hder1 : HasDerivAt (fun r ↦ 1 - exp (ls / r - ls / Rs)) _ r :=
    (((hasDerivAt_const _ ls).fun_div (hasDerivAt_id' _) (by positivity)).sub_const (ls / Rs)).exp.const_sub 1
  have hder2 : HasDerivAt (fun r ↦ (-ls) / r) _ r :=
    (hasDerivAt_const _ (-ls)).fun_div (hasDerivAt_id' _) (by positivity)
  rw [hder1.deriv, hder2.deriv]
  field_simp
  ring

/-- The ratio r²·G′(r)/ls of the diffusive flow 4π·Ds·r²·G′(r) to the total inward flow 4π·Ds·ls equals exp(ls/r − ls/Rs). -/
theorem diffusive_share_of_inward_flow (r Rs ls : ℝ) (hr : 0 < r) (hRs : 0 < Rs) (hls : 0 < ls) :
    r ^ 2 * deriv (fun r ↦ 1 - exp (ls / r - ls / Rs)) r / ls = exp (ls / r - ls / Rs) := by
  have hder : HasDerivAt (fun r ↦ 1 - exp (ls / r - ls / Rs)) _ r :=
    (((hasDerivAt_const _ ls).fun_div (hasDerivAt_id' _) (by positivity)).sub_const (ls / Rs)).exp.const_sub 1
  rw [hder.deriv]
  field_simp
  ring

/-- For ls ≠ Rs, the exponent ls/r − ls/Rs of the diffusive share equals −1 at r = Rs + Rs²/(ls − Rs). -/
theorem diffusive_share_exponent_eq_neg_one (Rs ls : ℝ) (hRs : 0 < Rs) (hls : 0 < ls) (hne : Rs + Rs ^ 2 / (ls - Rs) ≠ 0)
    (hne1 : ls - Rs ≠ 0) :
    ls / (Rs + Rs ^ 2 / (ls - Rs)) - ls / Rs = -1 := by
  grind

/-- At positive times, the density n = n0/(1 + kk·n0·tt) satisfies the second-order rate law dn/dtt = −kk·n². -/
theorem density_decay_satisfies_second_order_rate_law (tt n0 kk : ℝ) (htt : 0 < tt) (hn0 : 0 < n0) (hkk : 0 < kk) :
    deriv (fun tt ↦ n0 / (1 + kk * n0 * tt)) tt = (-kk) * (n0 / (1 + kk * n0 * tt)) ^ 2 := by
  have hder : HasDerivAt (fun tt ↦ n0 / (1 + kk * n0 * tt)) _ tt :=
    (hasDerivAt_const _ n0).fun_div (((hasDerivAt_id' _).const_mul (kk * n0)).const_add 1) (by positivity)
  rw [hder.deriv]
  field_simp
  ring

/-- The Langevin rate coefficient kk times the reciprocal rate coefficient for finite contact reactivity, (1 − exp(−x))/kk + exp(−x)/kap, equals 1 + (kk/kap − 1)·exp(−x). -/
theorem langevin_rate_over_finite_reactivity_rate (x kap kk : ℝ) (hx : 0 < x) (hkap : 0 < kap) (hkk : 0 < kk) :
    kk * ((1 - exp (-x)) / kk + exp (-x) / kap) = 1 + (kk / kap - 1) * exp (-x) := by
  field_simp
  ring

end DiffusionControlledReactionOfAttractingCharges
